import Mathlib

/-!
# Layer ratio for equal bit density in vertical-gate and vertical-channel memory arrays

Two three-dimensional charge-trap arrays share the channel width xw, the storage-stack thickness xt and the number of bits per cell. The vertical-channel array has circular holes on a hexagonal lattice with nearest-neighbour centre distance xp = xw+xg+2·xt, where xg is the smallest allowed gate width. Each cell occupies the area √3·xp²/2 in its layer. The vertical-gate array has word-line pitch xy and gates wider than xg by xs, so its channel strips have pitch xp+xs and each cell occupies (xp+xs)·xy. Counting only cell areas, the bit densities are equal when the ratio of vertical-gate layers to vertical-channel layers is ρ = 2·(xp+xs)·xy/(√3·xp²). At minimum gate width this becomes ρ_min = 2·xy/(√3·xp). All lengths in the theorems are positive, and log is the natural logarithm.
-/

open Real

namespace LayerRatioForEqualBitDensity

/-- When the gates of the vertical-gate array exceed the minimum width by xs, the layer ratio ρ equals ρ_min times the factor 1 + xs/xp. -/
theorem layer_ratio_with_excess_gate_width (xp xy xs : ℝ) (hxp : 0 < xp) (hxy : 0 < xy) (hxs : 0 < xs) :
    2 * (xp + xs) * xy / (√3 * xp ^ 2) = 2 * xy / (√3 * xp) * (1 + xs / xp) := by
  field_simp

/-- At fixed channel width xw, gate width xg and word-line pitch xy, the derivative of log ρ_min with respect to the stack thickness xt is −2/(xw + xg + 2·xt). -/
theorem deriv_log_min_layer_ratio_wrt_stack_thickness (xw xt xg xy : ℝ) (hxw : 0 < xw) (hxt : 0 < xt) (hxg : 0 < xg) (hxy : 0 < xy) :
    deriv (fun xt ↦ log (2 * xy / (√3 * (xw + xg + 2 * xt)))) xt = (-2) / (xw + xg + 2 * xt) := by
  have hder : HasDerivAt (fun xt ↦ log (2 * xy / (√3 * (xw + xg + 2 * xt)))) _ xt :=
    ((hasDerivAt_const _ (2 * xy)).fun_div ((((hasDerivAt_id' _).const_mul 2).const_add (xw + xg)).const_mul (√3)) (by positivity)).log (by positivity)
  rw [hder.deriv]
  field_simp
  ring

end LayerRatioForEqualBitDensity
